import Mathlib

/-!
# O⁻ density in the afterglow of a pulsed oxygen plasma

The power of an oxygen plasma is switched off at time zero, and t is the time since then. Electrons attach to O₂ and form O⁻ at the rate a per electron, and they are also lost to the walls. The total electron loss rate, by attachment and at the walls together, is b per electron. No electrons are produced after the switch-off, so the electron density is N·exp(−b·t), where N is its value at time zero. O⁻ ions are lost at the rate c per ion. The difference d = b − c is taken as positive. M is the O⁻ density at time zero and nion the O⁻ density at time t. Densities are volume averages, and the rates are constants with the dimension of inverse time.
-/

open Real

namespace ODensityInTheAfterglowOf

/-- The time derivative of the O⁻ density M·exp(−c·t) + (a·N/d)·(exp(−c·t) − exp(−b·t)) equals the gain by attachment, a·N·exp(−b·t), minus the ion loss, c·nion. -/
theorem ion_density_satisfies_balance_equation (a c d N M t b nion : ℝ) (ha : 0 < a) (hc : 0 < c) (hd : 0 < d) (hN : 0 < N) (hM : 0 < M)
    (ht : 0 < t) (eb : b = c + d)
    (enion : nion = M * exp ((-c) * t) + a * N / d * (exp ((-c) * t) - exp ((-b) * t))) :
    deriv (fun t ↦ M * exp ((-c) * t) + a * N / d * (exp ((-c) * t) - exp ((-(c + d)) * t))) t = a * N * exp ((-b) * t) - c * nion := by
  subst enion eb
  have hder : HasDerivAt (fun t ↦ M * exp ((-c) * t) + a * N / d * (exp ((-c) * t) - exp ((-(c + d)) * t))) _ t :=
    (((hasDerivAt_id' _).const_mul (-c)).exp.const_mul M).fun_add ((((hasDerivAt_id' _).const_mul (-c)).exp.fun_sub ((hasDerivAt_id' _).const_mul (-(c + d))).exp).const_mul (a * N / d))
  rw [hder.deriv]
  field_simp
  ring

/-- At time zero the expression for the O⁻ density takes the initial value M. -/
theorem ion_density_at_time_zero (a c d N M : ℝ) (ha : 0 < a) (hc : 0 < c) (hd : 0 < d) (hN : 0 < N) (hM : 0 < M) :
    M * exp ((-c) * 0) + a * N / d * (exp ((-c) * 0) - exp ((-(c + d)) * 0)) = M := by
  norm_num

end ODensityInTheAfterglowOf
